import Mathlib

/-!
# Effective pairing coupling of a thin superconductor–metal bilayer in the Cooper limit

A superconducting film S of thickness ds is covered by a metal film N of thickness dn. Assume weak-coupling BCS pairing with a common cutoff k_BΘ_D, no magnetic field or magnetic scattering, diffusive layers much thinner than their coherence lengths, and a transparent interface. The transition temperature is then Tc = 1.13 Θ_D exp(−1/lameff), with the effective coupling lameff = (Ns²·Vs·ds + Nn²·Vn·dn)/(Ns·ds + Nn·dn). The theorems take this expression as given.

Ns and Nn are the Fermi-level densities of states per spin and volume of S and N. Vs and Vn are their pairing interactions, both taken positive (attractive), so the layer couplings are λs = Ns·Vs and λn = Nn·Vn. The products a_s = Ns·ds and a_n = Nn·dn are the densities of states per unit area, and rr = a_n/a_s is their ratio. The positive factor sc scales both thicknesses.
-/

open Real

namespace EffectivePairingCouplingOfAThin

/-- The effective coupling equals (λs + rr·λn)/(1 + rr), the mean of the two layer couplings weighted by their densities of states per unit area. -/
theorem effective_coupling_is_weighted_mean_of_layer_couplings (Ns Nn Vs Vn ds dn lameff a_n a_s rr : ℝ) (hNs : 0 < Ns) (hNn : 0 < Nn) (hVs : 0 < Vs)
    (hVn : 0 < Vn) (hds : 0 < ds) (hdn : 0 < dn)
    (elameff : lameff = (Ns ^ 2 * Vs * ds + Nn ^ 2 * Vn * dn) / (Ns * ds + Nn * dn))
    (ea_n : a_n = Nn * dn) (ea_s : a_s = Ns * ds) (err : rr = a_n / a_s) :
    lameff = (Ns * Vs + rr * Nn * Vn) / (1 + rr) := by
  subst err ea_s ea_n elameff
  field_simp

/-- Multiplying both thicknesses by the same positive factor leaves the effective coupling unchanged. -/
theorem effective_coupling_invariant_under_common_thickness_scaling (Ns Nn Vs Vn ds dn sc lameff : ℝ) (hNs : 0 < Ns) (hNn : 0 < Nn) (hVs : 0 < Vs)
    (hVn : 0 < Vn) (hds : 0 < ds) (hdn : 0 < dn) (hsc : 0 < sc)
    (elameff : lameff = (Ns ^ 2 * Vs * ds + Nn ^ 2 * Vn * dn) / (Ns * ds + Nn * dn)) :
    (Ns ^ 2 * Vs * (sc * ds) + Nn ^ 2 * Vn * (sc * dn)) / (Ns * (sc * ds) + Nn * (sc * dn)) = lameff := by
  subst elameff
  field_simp

/-- The inverse effective coupling with no interaction in N exceeds that with an attraction Vn in N by rr·(1 + rr)·λn/(λs·(λs + rr·λn)). -/
theorem inverse_effective_coupling_drop_from_attraction_in_metal_film (Ns Nn Vs Vn ds dn lameff a_n a_s rr : ℝ) (hNs : 0 < Ns) (hNn : 0 < Nn) (hVs : 0 < Vs)
    (hVn : 0 < Vn) (hds : 0 < ds) (hdn : 0 < dn)
    (hne : (Ns ^ 2 * Vs * ds + Nn ^ 2 * 0 * dn) / (Ns * ds + Nn * dn) ≠ 0)
    (elameff : lameff = (Ns ^ 2 * Vs * ds + Nn ^ 2 * Vn * dn) / (Ns * ds + Nn * dn))
    (ea_n : a_n = Nn * dn) (ea_s : a_s = Ns * ds) (err : rr = a_n / a_s) :
    1 / ((Ns ^ 2 * Vs * ds + Nn ^ 2 * 0 * dn) / (Ns * ds + Nn * dn)) - 1 / lameff = rr * (1 + rr) * Nn * Vn / (Ns * Vs * (Ns * Vs + rr * Nn * Vn)) := by
  subst err ea_s ea_n elameff
  field_simp
  ring

end EffectivePairingCouplingOfAThin
